import Mathlib

/-!
# Oxygen transport and the time to reoxidize a hydrogen-terminated surface in water

A flat hydrogen-terminated surface in water needs Nn molecules of O₂ per area to form one oxide layer. All this oxygen comes from dissolved O₂, which follows Fick's law with constant diffusivity Dd. It arrives either through a stagnant film of thickness d, whose outer edge is held at O₂ number density cc, or from deep still water initially at density cc. For a first-order surface reaction, the flux consumed is the rate constant kk times the surface concentration. A perfectly absorbing surface gives the shortest oxidation time: the film time Nn·d/(Dd·cc) when a linear concentration profile is already established, and the deep-water time π·Nn²/(4·Dd·cc²) in deep water. For a film initially at density cc throughout, the film time minus d²/(3·Dd) is a lower bound. These expressions are taken as given; the theorems are algebraic identities, with all parameters positive.
-/

open Real

namespace OxygenTransportAndTheTimeTo

/-- At the surface concentration s = Dd·cc/(Dd + kk·d), the steady diffusive flux Dd·(cc − s)/d across the film equals the first-order reaction flux kk·s. -/
theorem steady_diffusive_flux_eq_reaction_flux (d Dd cc kk : ℝ) (hd : 0 < d) (hDd : 0 < Dd) (hcc : 0 < cc) (hkk : 0 < kk) :
    Dd * (cc - Dd * cc / (Dd + kk * d)) / d = kk * Dd * cc / (Dd + kk * d) := by
  field_simp
  ring

/-- The time to collect Nn molecules per area at the steady flux kk·Dd·cc/(Dd + kk·d) is the film time Nn·d/(Dd·cc) plus the reaction time Nn/(kk·cc). -/
theorem steady_oxidation_time_eq_transport_time_add_reaction_time (d Dd cc Nn kk : ℝ) (hd : 0 < d) (hDd : 0 < Dd) (hcc : 0 < cc) (hNn : 0 < Nn)
    (hkk : 0 < kk) :
    Nn / (kk * Dd * cc / (Dd + kk * d)) = Nn * d / (Dd * cc) + Nn / (kk * cc) := by
  field_simp
  ring

/-- The film time Nn·d/(Dd·cc) minus the correction d²/(3·Dd) for oxygen stored in the film equals the film time multiplied by 1 − cc·d/(3·Nn). -/
theorem film_time_sub_storage_correction_factored (d Dd cc Nn : ℝ) (hd : 0 < d) (hDd : 0 < Dd) (hcc : 0 < cc) (hNn : 0 < Nn) :
    Nn * d / (Dd * cc) - d ^ 2 / (3 * Dd) = Nn * d / (Dd * cc) * (1 - cc * d / (3 * Nn)) := by
  field_simp

/-- The deep-water time π·Nn²/(4·Dd·cc²) divided by the film time Nn·d/(Dd·cc) equals π/4 times Nn/(cc·d). -/
theorem ratio_of_deep_water_time_to_film_time (d Dd cc Nn : ℝ) (hd : 0 < d) (hDd : 0 < Dd) (hcc : 0 < cc) (hNn : 0 < Nn) :
    π * Nn ^ 2 / (4 * Dd * cc ^ 2) / (Nn * d / (Dd * cc)) = π * (Nn / (cc * d)) / 4 := by
  field_simp

end OxygenTransportAndTheTimeTo
